import Mathlib

/-!
# Richardson constants of an oxide cathode with a temperature-dependent work function

An oxide cathode at absolute temperature T emits a saturated current density J that follows Richardson's law, with a constant reflection coefficient; kb is the Boltzmann constant. In a plot of ln(J/T²) against 1/(kb·T), the tangent at T has the slope −W*, where W* = W − T·dW/dT is the Richardson work function and W the true one.

WT is a true work function of the form w0 + al·T + be·T², with positive constant coefficients w0, al and be.

WM is the true work function of a coating modelled as an n-type semiconductor with flat bands, without acceptors and with few donors ionised. X is its electron affinity, D the depth of the donor level below the conduction band edge, and nd the donor density. The effective density of states of the conduction band is cc·T^(3/2). X, D, nd and cc do not depend on T.
-/

open Real

namespace RichardsonConstantsOfAnOxideCathode

/-- For a work function quadratic in temperature, adding W*/(kb·T) to the Richardson exponent −WT/(kb·T) gives −(dWT/dT)/kb. -/
theorem richardson_exponent_extrapolated_along_tangent (w0 al be kb T WT : ℝ) (hw0 : 0 < w0) (hal : 0 < al) (hbe : 0 < be) (hkb : 0 < kb)
    (hT : 0 < T) (eWT : WT = w0 + al * T + be * T ^ 2) :
    (-WT) / (kb * T) + (WT - T * deriv (fun T ↦ w0 + al * T + be * T ^ 2) T) / (kb * T) = (-deriv (fun T ↦ w0 + al * T + be * T ^ 2) T) / kb := by
  subst eWT
  have hder : HasDerivAt (fun T ↦ w0 + al * T + be * T ^ 2) _ T :=
    (((hasDerivAt_id' _).const_mul al).const_add w0).fun_add (((hasDerivAt_id' _).fun_pow 2).const_mul be)
  rw [hder.deriv]
  field_simp
  ring

/-- For the coating without acceptors, the Richardson work function WM − T·dWM/dT equals the electron affinity plus half the donor depth minus 3·kb·T/4. -/
theorem richardson_work_function_of_uncompensated_coating (kb T X D cc nd WM : ℝ) (hkb : 0 < kb) (hT : 0 < T) (hX : 0 < X) (hD : 0 < D)
    (hcc : 0 < cc) (hnd : 0 < nd)
    (eWM : WM = X + D / 2 + kb * T / 2 * log (2 * cc * (√T) ^ 3 / nd)) :
    WM - T * deriv (fun T ↦ X + D / 2 + kb * T / 2 * log (2 * cc * (√T) ^ 3 / nd)) T = X + D / 2 - 3 * kb * T / 4 := by
  subst eWM
  have hder : HasDerivAt (fun T ↦ X + D / 2 + kb * T / 2 * log (2 * cc * (√T) ^ 3 / nd)) _ T :=
    ((((hasDerivAt_id' _).const_mul kb).div_const 2).fun_mul ((((((hasDerivAt_id' _).sqrt (by positivity)).fun_pow 3).const_mul (2 * cc)).div_const nd).log (by positivity))).const_add (X + D / 2)
  rw [hder.deriv]
  grind

end RichardsonConstantsOfAnOxideCathode
